import Mathlib

/-!
# Resistivity of a random nickel germanosilicide from three-site cells

A film NiSi₁₋ᵤGeᵤ is modelled as a series of equal, independent cells. Each cell has three sites, and each site holds Ge with probability u and Si otherwise. The resistivities of pure NiSi and pure NiGe are a and b. A cell has the mean resistivity of its three sites, and a mixed cell has an additional g/3 from weak disorder, taken to second order. A cell with one Ge thus has resistivity (2a + b + g)/3, and a cell with two Ge has (a + 2b + g)/3. The average over cells is ρ(u) = (1 − u)a + ub + gu(1 − u), so g is the coefficient of u(1 − u). The slope of ρ(u) vanishes at u* = 1/2 + (b − a)/(2g), which lies strictly between 0 and 1 exactly when |b − a| < g.
-/

open Real

namespace ResistivityOfARandomNickelGermanosilicide

/-- At u = 0, the derivative of the film's resistivity with respect to u is 3·((2a + b + g)/3 − a). This is three times the difference between the resistivities of a one-Ge cell and a pure silicide cell, the latter subtracted from the former. -/
theorem slope_at_silicide_end_eq_three_mul_first_cell_difference (a b g : ℝ) (ha : 0 < a) (hb : 0 < b) (hg : 0 < g) :
    deriv (fun u ↦ (1 - u) * a + u * b + g * u * (1 - u)) 0 = 3 * ((2 * a + b + g) / 3 - a) := by
  have hder : HasDerivAt (fun u ↦ (1 - u) * a + u * b + g * u * (1 - u)) _ 0 :=
    ((((hasDerivAt_id' _).const_sub 1).mul_const a).fun_add ((hasDerivAt_id' _).mul_const b)).fun_add (((hasDerivAt_id' _).const_mul g).fun_mul ((hasDerivAt_id' _).const_sub 1))
  rw [hder.deriv]
  ring

/-- At u = 1, the derivative of the film's resistivity with respect to u is 3·(b − (a + 2b + g)/3). This is three times the difference between the resistivities of a pure germanide cell and a two-Ge cell, the latter subtracted from the former. -/
theorem slope_at_germanide_end_eq_three_mul_last_cell_difference (a b g : ℝ) (ha : 0 < a) (hb : 0 < b) (hg : 0 < g) :
    deriv (fun u ↦ (1 - u) * a + u * b + g * u * (1 - u)) 1 = 3 * (b - (a + 2 * b + g) / 3) := by
  have hder : HasDerivAt (fun u ↦ (1 - u) * a + u * b + g * u * (1 - u)) _ 1 :=
    ((((hasDerivAt_id' _).const_sub 1).mul_const a).fun_add ((hasDerivAt_id' _).mul_const b)).fun_add (((hasDerivAt_id' _).const_mul g).fun_mul ((hasDerivAt_id' _).const_sub 1))
  rw [hder.deriv]
  ring

/-- At u* = 1/2 + (b − a)/(2g), the resistivity formula gives the resistivity of the pure silicide plus (g + b − a)²/(4g). -/
theorem resistivity_formula_at_u_star_from_silicide_end (a b g : ℝ) (ha : 0 < a) (hb : 0 < b) (hg : 0 < g) :
    (1 - (1 / 2 + (b - a) / (2 * g))) * a + (1 / 2 + (b - a) / (2 * g)) * b + g * (1 / 2 + (b - a) / (2 * g)) * (1 - (1 / 2 + (b - a) / (2 * g))) = a + (g + b - a) ^ 2 / (4 * g) := by
  field_simp
  ring

/-- At u* = 1/2 + (b − a)/(2g), the resistivity formula gives the resistivity of the pure germanide plus (g − b + a)²/(4g). -/
theorem resistivity_formula_at_u_star_from_germanide_end (a b g : ℝ) (ha : 0 < a) (hb : 0 < b) (hg : 0 < g) :
    (1 - (1 / 2 + (b - a) / (2 * g))) * a + (1 / 2 + (b - a) / (2 * g)) * b + g * (1 / 2 + (b - a) / (2 * g)) * (1 - (1 / 2 + (b - a) / (2 * g))) = b + (g - b + a) ^ 2 / (4 * g) := by
  field_simp
  ring

end ResistivityOfARandomNickelGermanosilicide
